import Mathlib

/-!
# Crystal nucleation from mean first-passage times: two steps of the error analysis

In an undercooled melt, τ(n) is the mean time at which the largest crystalline cluster first reaches n atoms, averaged over M independent runs. First-passage times are taken as exponentially distributed, and the further time from a smaller to a larger size as independent of the time already taken. For two sizes, the smaller one first, ra and rb are the measured τ divided by the measured plateau time from the same runs.

For a high parabolic barrier, the inverse error function of 2τ(n)/τ(plateau) − 1 is a straight line in n. Its slope is w = √π Z, with Z the Zeldovich factor, and its intercept is −x. The critical size, at the top of the barrier, is therefore n* = x/w.
-/

open Real

namespace CrystalNucleationFromMeanFirstPassage

/-- For positive ra and rb, the expression ra·rb·(ra/rb − ra − rb + 1), which is M times the first-order covariance of the two time ratios, equals ra·(ra + rb)·(1 − rb). -/
theorem scaled_ratio_covariance_factored (ra rb : ℝ) (hra : 0 < ra) (hrb : 0 < rb) :
    ra * rb * (ra / rb - ra - rb + 1) = ra * (ra + rb) * (1 - rb) := by
  field_simp
  ring

/-- At fixed x, the derivative of −n* = −x/w with respect to the slope w is x/w², for positive x and w. -/
theorem deriv_neg_critical_size_wrt_slope (x w : ℝ) (hx : 0 < x) (hw : 0 < w) :
    deriv (fun w ↦ (-x) / w) w = x / w ^ 2 := by
  have hder : HasDerivAt (fun w ↦ (-x) / w) _ w :=
    (hasDerivAt_const _ (-x)).fun_div (hasDerivAt_id' _) (by positivity)
  rw [hder.deriv]
  ring

end CrystalNucleationFromMeanFirstPassage
